import Mathlib

/-!
# Effective diffusivity of interstitials and vacancies under local Frenkel equilibrium

Self-interstitials and vacancies diffuse with constant diffusivities DI and DV and are created and annihilated in pairs. Local Frenkel equilibrium fixes the product of their concentrations at Kp. The function f is a sample interstitial concentration depending on position x and time t.

CI and CV are the interstitial and vacancy concentrations of a uniform reference state, and Ds = (DI·CI + DV·CV)/(CI + CV) is the effective diffusivity. To first order in local equilibrium, a small interstitial excess u obeys ∂u/∂t = Ds∇²u, the vacancy disturbance is v = −(CV/CI)u, and the net recombination rate is R = (DI − Ds)∇²u.

With a finite mass-action rate constant kr, the decay rates s of a small sinusoidal disturbance of wavenumber q solve s² − S1·s + P1 = 0, so S1 is their sum and P1 their product. All parameters are positive.
-/

open Real

namespace EffectiveDiffusivityOfInterstitialsAndVacancies

/-- For the sample interstitial concentration f = 1 + x² + x·t with x, t > 0 and the equilibrium vacancy concentration Kp/f, the time derivative of the difference f − Kp/f equals (1 + Kp/f²) ∂f/∂t. -/
theorem concentration_difference_time_derivative_for_sample_profile (x t Kp f : ℝ) (hx : 0 < x) (ht : 0 < t) (hKp : 0 < Kp) (ef : f = 1 + x ^ 2 + x * t) :
    deriv (fun t ↦ 1 + x ^ 2 + x * t - Kp / (1 + x ^ 2 + x * t)) t = (1 + Kp / f ^ 2) * deriv (fun t ↦ 1 + x ^ 2 + x * t) t := by
  subst ef
  have hder1 : HasDerivAt (fun t ↦ 1 + x ^ 2 + x * t - Kp / (1 + x ^ 2 + x * t)) _ t :=
    (((hasDerivAt_id' _).const_mul x).const_add (1 + x ^ 2)).fun_sub ((hasDerivAt_const _ Kp).fun_div (((hasDerivAt_id' _).const_mul x).const_add (1 + x ^ 2)) (by positivity))
  have hder2 : HasDerivAt (fun t ↦ 1 + x ^ 2 + x * t) _ t :=
    ((hasDerivAt_id' _).const_mul x).const_add (1 + x ^ 2)
  rw [hder1.deriv, hder2.deriv]
  ring

/-- The difference DI − Ds, which is the coefficient of ∇²u in the net recombination rate, equals CV(DI − DV)/(CI + CV). -/
theorem interstitial_minus_effective_diffusivity (DI DV CI CV Ds : ℝ) (hDI : 0 < DI) (hDV : 0 < DV) (hCI : 0 < CI) (hCV : 0 < CV)
    (eDs : Ds = (DI * CI + DV * CV) / (CI + CV)) :
    DI - Ds = CV * (DI - DV) / (CI + CV) := by
  subst eDs
  field_simp
  ring

/-- The coefficients of ∇²u on the two sides of the linearised vacancy balance ∂v/∂t = DV∇²v − R agree: −(CV/CI)·Ds equals the diffusion part −DV·CV/CI minus the recombination part DI − Ds. -/
theorem linearised_vacancy_balance_coefficients_agree (DI DV CI CV Ds : ℝ) (hDI : 0 < DI) (hDV : 0 < DV) (hCI : 0 < CI) (hCV : 0 < CV)
    (eDs : Ds = (DI * CI + DV * CV) / (CI + CV)) :
    (-CV) / CI * Ds = (-DV) * CV / CI - (DI - Ds) := by
  subst eDs
  field_simp
  ring

/-- With S1 = (DI + DV)q² + kr(CI + CV) and P1 = DI·DV·q⁴ + kr·q²(DI·CI + DV·CV), the discriminant S1² − 4·P1 of the quadratic for the decay rates equals [(DI − DV)q² + kr(CV − CI)]² + 4·kr²·CI·CV. -/
theorem decay_rate_discriminant_as_square_plus_reaction_term (q DI DV CI CV kr P1 S1 : ℝ) (hq : 0 < q) (hDI : 0 < DI) (hDV : 0 < DV) (hCI : 0 < CI)
    (hCV : 0 < CV) (hkr : 0 < kr)
    (eP1 : P1 = DI * DV * q ^ 4 + kr * q ^ 2 * (DI * CI + DV * CV))
    (eS1 : S1 = (DI + DV) * q ^ 2 + kr * (CI + CV)) :
    S1 ^ 2 - 4 * P1 = ((DI - DV) * q ^ 2 + kr * (CV - CI)) ^ 2 + 4 * kr ^ 2 * CI * CV := by
  subst eS1 eP1
  ring

end EffectiveDiffusivityOfInterstitialsAndVacancies
